import Mathlib

/-!
# Void volume in a confined aluminium line after cooling and stress relaxation

An aluminium line fills a cavity in a dielectric body, free of stress and voids. It is cooled by ΔT > 0 and held until its stress has relaxed completely. No metal enters or leaves the cavity, the surroundings contract freely with a single expansion coefficient α_s, and the metal has the linear expansion coefficient α_m. Both coefficients are constant.

The symbol s = α_s ΔT is the fraction by which every length of the cavity shrinks, and m = α_m ΔT is the same for the stress-free metal. The void volume divided by the metal volume before cooling is then (1 − s)³ − (1 − m)³. The variable t is the fraction of the temperature drop ΔT, so that the two contractions become s t and m t.
-/

open Real

namespace VoidVolumeInAConfinedAluminium

/-- The relative void volume after the full temperature drop is the difference m − s of the two thermal contractions times a sum of three products of the length factors 1 − s and 1 − m. -/
theorem relative_void_volume_factorization (s m : ℝ) (hs : 0 < s) (hm : 0 < m) :
    (1 - s) ^ 3 - (1 - m) ^ 3 = (m - s) * ((1 - s) ^ 2 + (1 - s) * (1 - m) + (1 - m) ^ 2) := by
  ring

/-- The derivative of the relative void volume with respect to the fraction t of the temperature drop, taken at t = 0, is three times the difference m − s of the thermal contractions. -/
theorem deriv_relative_void_volume_at_zero (s m : ℝ) (hs : 0 < s) (hm : 0 < m) :
    deriv (fun t ↦ (1 - s * t) ^ 3 - (1 - m * t) ^ 3) 0 = 3 * (m - s) := by
  have hder : HasDerivAt (fun t ↦ (1 - s * t) ^ 3 - (1 - m * t) ^ 3) _ 0 :=
    ((((hasDerivAt_id' _).const_mul s).const_sub 1).fun_pow 3).fun_sub ((((hasDerivAt_id' _).const_mul m).const_sub 1).fun_pow 3)
  rw [hder.deriv]
  ring

end VoidVolumeInAConfinedAluminium
